import Mathlib

/-!
# Cubic field correction to the linear magnetoelectric effect

A single-domain crystal of magnetic point group mmm′ (primed mirror normal to z) lies in a static, uniform magnetic field H along x or y, which induces a polarization P along y or x, respectively. P is assumed to have a Taylor series in H. The operation −1′ makes P odd in H, and the series is cut after the cubic term: P = αH(1 + Ch²), with α the linear magnetoelectric coefficient, h = H/H₀ and H₀ a field scale.

In the first theorem, the variable z is the reduced field h, not a coordinate, and cc is the relative cubic coefficient C, so z(1 + cc·z²) is P/(αH₀). In the second, the field is along y: hm is H_y, e12 is α_xy, and g2 is the cubic coefficient γ₂ = α_xy·C/H₀², so P_x = e12·hm + g2·hm³.
-/

open Real

namespace CubicFieldCorrectionToTheLinear

/-- For a positive reduced field h and a positive coefficient C, the derivative of the reduced polarization h(1 + Ch²) with respect to h is 1 + 3Ch². -/
theorem local_slope_of_cubic_response (z cc : ℝ) (hz : 0 < z) (hcc : 0 < cc) :
    deriv (fun z ↦ z * (1 + cc * z ^ 2)) z = 1 + 3 * cc * z ^ 2 := by
  have hder : HasDerivAt (fun z ↦ z * (1 + cc * z ^ 2)) _ z :=
    (hasDerivAt_id' _).fun_mul ((((hasDerivAt_id' _).fun_pow 2).const_mul cc).const_add 1)
  rw [hder.deriv]
  ring

/-- For a polarization P(H) = α_xy H + γ₂H³ and a positive field H, the combination [8P(H/2) − P(H)]/(3H) equals the linear coefficient α_xy, whatever the value of γ₂. -/
theorem full_and_half_field_readings_cancel_cubic_term (hm e12 g2 : ℝ) (hhm : 0 < hm) :
    (8 * (e12 * (hm / 2) + g2 * (hm / 2) ^ 3) - (e12 * hm + g2 * hm ^ 3)) / (3 * hm) = e12 := by
  field_simp
  ring

end CubicFieldCorrectionToTheLinear
